import Mathlib

/-!
# Atom number of a hemispherical metal island on plasma-etched GaAs

During plasma etching of a GaAs wafer with a chromium mask, redeposited metal atoms collect in hemispherical islands. Ions strike the wafer vertically. After redeposition stops, sputtering by these ions is the only process that changes the number of atoms in an island, and sputtered atoms do not return.

An island of radius r holds 2·π·nv·r³/3 atoms, where nv is the number of metal atoms per unit volume. The time t is counted from the end of redeposition, and q is the island radius at t = 0. The constant b is the sputter yield (metal atoms removed per ion striking an island) times the ion flux (ions per unit area and time). The radius at time t is q − b·t/(2·nv).
-/

open Real

namespace AtomNumberOfAHemisphericalMetal

/-- The derivative of the number of atoms in a hemispherical island with respect to its radius r is 2·π·nv·r², the atomic density times the area of the curved surface. -/
theorem deriv_atom_count_wrt_radius_of_hemispherical_island (r nv : ℝ) (hr : 0 < r) (hnv : 0 < nv) :
    deriv (fun r ↦ 2 * π * nv * r ^ 3 / 3) r = 2 * π * nv * r ^ 2 := by
  have hder : HasDerivAt (fun r ↦ 2 * π * nv * r ^ 3 / 3) _ r :=
    (((hasDerivAt_id' _).fun_pow 3).const_mul (2 * π * nv)).div_const 3
  rw [hder.deriv]
  ring

/-- For a hemispherical island whose radius is q − b·t/(2·nv), the derivative of the number of atoms with respect to time is −b times the base area π·(q − b·t/(2·nv))². -/
theorem deriv_atom_count_wrt_time_of_linearly_shrinking_island (t b nv q : ℝ) (ht : 0 < t) (hb : 0 < b) (hnv : 0 < nv) (hq : 0 < q) :
    deriv (fun t ↦ 2 * π * nv * (q - b * t / (2 * nv)) ^ 3 / 3) t = (-b) * π * (q - b * t / (2 * nv)) ^ 2 := by
  have hder : HasDerivAt (fun t ↦ 2 * π * nv * (q - b * t / (2 * nv)) ^ 3 / 3) _ t :=
    ((((((hasDerivAt_id' _).const_mul b).div_const (2 * nv)).const_sub q).fun_pow 3).const_mul (2 * π * nv)).div_const 3
  rw [hder.deriv]
  grind

end AtomNumberOfAHemisphericalMetal
